import Mathlib

/-!
# Oxidation of silicon carbide: growth law and apparent initial thickness

A planar oxide of thickness X grows on an initially oxide-free face of silicon carbide at fixed temperature and O₂ pressure. The kinetic premise is dX/dt = r + C·exp(−X/L) with X(0) = 0, where t is time. The three constants are positive: r is the late linear growth rate, C is the excess of the initial rate over r, and L is the gain in thickness over which the excess rate falls by a factor e.

The solution is the growth law X(t) = L·log((1 + C/r)·exp(r·t/L) − C/r), where log is the natural logarithm. Its late linear asymptote, extrapolated to t = 0, gives the apparent initial thickness L·log(1 + C/r). The theorems take these two expressions as given.
-/

open Real

namespace OxidationOfSiliconCarbideGrowthLaw

/-- The growth law gives zero oxide thickness at time t = 0. -/
theorem growth_law_thickness_zero_at_start (r C L : ℝ) (hr : 0 < r) (hC : 0 < C) (hL : 0 < L) :
    L * log ((1 + C / r) * exp (r * 0 / L) - C / r) = 0 := by
  norm_num

/-- At fixed C and L, the derivative of the apparent initial thickness L·log(1 + C/r) with respect to the linear rate r is −L·C/(r·(r + C)). -/
theorem deriv_apparent_initial_thickness_wrt_linear_rate (r C L : ℝ) (hr : 0 < r) (hC : 0 < C) (hL : 0 < L) :
    deriv (fun r ↦ L * log (1 + C / r)) r = (-L) * C / (r * (r + C)) := by
  have hder : HasDerivAt (fun r ↦ L * log (1 + C / r)) _ r :=
    ((((hasDerivAt_const _ C).fun_div (hasDerivAt_id' _) (by positivity)).const_add 1).log (by positivity)).const_mul L
  rw [hder.deriv]
  field_simp
  ring

end OxidationOfSiliconCarbideGrowthLaw
